import Mathlib

/-!
# Lateral position of an oxide trap from source-drain reversal of telegraph noise

A trap in a pMOSFET's gate oxide exchanges holes in local equilibrium with the channel beneath it; en = (ε−μ)/kT, with ε the trapped hole's free energy and μ the holes' electrochemical potential. Gate drive ug and channel voltage v at the trap are sign-reversed potentials. The model assumes surface potential const−v, a linear potential across the oxide and constant mobility. In trap_energy_offset_eq, x is the trap's distance from the channel over the oxide thickness; elsewhere, its distance from terminal A over the channel length. In units of the reference overdrive (gate drive above threshold), r is the drain bias magnitude, d a gate drive increase, and Sf and Sr the increases restoring the zero-bias capture-to-emission time ratio with A as source and as drain, respectively. dl is their common shortfall from x·r and (1−x)·r. Their formulas, derived for r < 1, enter as hypotheses.
-/

open Real

namespace LateralPositionOfAnOxideTrap

/-- For the Fermi occupation probability f = 1/(1 + exp(en)), the ratio (1 − f)/f of the probabilities that the trap is empty and occupied equals exp(en). -/
theorem empty_to_occupied_ratio_eq_exp (en : ℝ) :
    (1 - 1 / (1 + exp en)) / (1 / (1 + exp en)) = exp en := by
  field_simp
  ring

/-- For a trap a fraction x of the oxide thickness from the channel, the electrostatic potential −(1 − x)·v − x·ug minus the holes' quasi-Fermi potential −v equals −x·(ug − v). Additive constants are omitted from both potentials. -/
theorem trap_energy_offset_eq (x v ug : ℝ) (hx : 0 < x) :
    (-(1 - x)) * v - x * ug - (-v) = (-x) * (ug - v) := by
  ring

/-- The squares of the overdrives 1 + d at the source and 1 + d − r at the drain, weighted by 1 − x and x, sum to (1 + d − x·r)² + x(1 − x)r². -/
theorem weighted_squared_overdrives_complete_square (x r d : ℝ) (hx : 0 < x) (hr : 0 < r) :
    (1 - x) * (1 + d) ^ 2 + x * (1 + d - r) ^ 2 = (1 + d - x * r) ^ 2 + x * (1 - x) * r ^ 2 := by
  ring

/-- For the gate shifts Sf = x·r − dl and Sr = (1 − x)·r − dl, with dl = 1 − √(1 − x(1 − x)r²), the position estimate Sf/(Sf + Sr) minus the true position x equals (2x − 1)·dl/(r − 2·dl), provided the denominators are nonzero. -/
theorem position_error_of_shift_ratio (x r dl Sf Sr : ℝ) (hx : 0 < x) (hr : 0 < r) (hne : Sf + Sr ≠ 0) (hne1 : r - 2 * dl ≠ 0)
    (edl : dl = 1 - √(1 - x * (1 - x) * r ^ 2)) (eSf : Sf = x * r - dl)
    (eSr : Sr = (1 - x) * r - dl) :
    Sf / (Sf + Sr) - x = (2 * x - 1) * dl / (r - 2 * dl) := by
  subst eSr eSf edl
  grind

/-- For the gate shifts Sf = x·r − dl and Sr = (1 − x)·r − dl, with dl = 1 − √(1 − x(1 − x)r²) and drain bias r > 0, the trap position x equals 1/2 + (Sf − Sr)/(2r). -/
theorem position_from_shift_difference (x r dl Sf Sr : ℝ) (hx : 0 < x) (hr : 0 < r) (edl : dl = 1 - √(1 - x * (1 - x) * r ^ 2))
    (eSf : Sf = x * r - dl) (eSr : Sr = (1 - x) * r - dl) :
    1 / 2 + (Sf - Sr) / (2 * r) = x := by
  subst eSr eSf edl
  field_simp
  ring

end LateralPositionOfAnOxideTrap
